import Mathlib

/-!
# Exponent identities for the linewidth density under dose and focus noise

A linewidth deviates from its target by xs = g + b f², with b > 0. The dose term g and the defocus f are independent, normal and of zero mean, with standard deviations Ss and s. The symbol aa is the length b s². The density of xs is a convolution over the focus term u = b f², with integrand proportional to u^(−1/2) exp(−u/(2 aa) − (xs − u)²/(2 Ss²)). The dimensionless integration variable is ts = u/Ss. With z = Ss/(2 aa) − xs/Ss, the density is proportional to exp(−xs²/(2 Ss²) + z²/4) D(−1/2, z), where D is the parabolic cylinder function. For large positive xs, D contributes another exponential factor exp(z²/4). The theorems are algebraic identities between the exponents, stated for positive xs, Ss, aa and ts.
-/

open Real

namespace ExponentIdentitiesForTheLinewidthDensity

/-- With u = Ss·ts, the exponent −u/(2 aa) − (xs − u)²/(2 Ss²) of the convolution integrand equals −xs²/(2 Ss²) − ts²/2 − z·ts, where z = Ss/(2 aa) − xs/Ss. -/
theorem convolution_exponent_after_substitution (xs Ss aa ts : ℝ) (hxs : 0 < xs) (hSs : 0 < Ss) (haa : 0 < aa) (hts : 0 < ts) :
    (-Ss) * ts / (2 * aa) - (xs - Ss * ts) ^ 2 / (2 * Ss ^ 2) = (-xs ^ 2) / (2 * Ss ^ 2) - ts ^ 2 / 2 - (Ss / (2 * aa) - xs / Ss) * ts := by
  field_simp
  ring

/-- The exponent z²/2 − xs²/(2 Ss²) of the density's tail for wide lines, with z = Ss/(2 aa) − xs/Ss, equals Ss²/(8 aa²) − xs/(2 aa). It is thus linear in the deviation xs, with slope −1/(2 aa). -/
theorem tail_exponent_linear_in_linewidth_deviation (xs Ss aa : ℝ) (hxs : 0 < xs) (hSs : 0 < Ss) (haa : 0 < aa) :
    (Ss / (2 * aa) - xs / Ss) ^ 2 / 2 - xs ^ 2 / (2 * Ss ^ 2) = Ss ^ 2 / (8 * aa ^ 2) - xs / (2 * aa) := by
  field_simp
  ring

end ExponentIdentitiesForTheLinewidthDensity
